import Mathlib

/-!
# Leading anharmonic shift of the vibrational levels of a diatomic molecule

A non-rotating oscillator with reduced mass m and harmonic angular frequency ω has the potential q²/2 + γq³ + κq⁴ in units of ħω, where q is the displacement divided by l = √(ħ/(mω)). Here n is the vibrational quantum number and s = n + 1/2; the theorems treat n and s as positive reals.

The level shift, first order in κ and second order in γ, is taken from two routes. Perturbation theory with ladder operators gives κ⟨n|q⁴|n⟩ + γ²Σ|⟨k|q³|n⟩|²/(n − k), summed over k = n ± 1, n ± 3, with ⟨n|q⁴|n⟩ = (3/4)(2n² + 2n + 1). Moments of the probability density give κ(3s²/2 + 3/8) − γ²(15s²/4 + 7/16).

For a Morse potential with inverse range α and the same curvature, b = αl, γ = −b/2 and κ = 7b²/24.
-/

open Real

namespace LeadingAnharmonicShiftOfTheVibrational

/-- The four terms of the second-order sum 8Σ|⟨k|q³|n⟩|²/(n − k), written out for k = n + 3, n + 1, n − 1 and n − 3, add up to −(30n² + 30n + 11). -/
theorem cubic_second_order_sum_closed_form (n : ℝ) (hn : 0 < n) :
    (-(n + 1)) * (n + 2) * (n + 3) / 3 - 9 * (n + 1) ^ 3 + 9 * n ^ 3 + n * (n - 1) * (n - 2) / 3 = -(30 * n ^ 2 + 30 * n + 11) := by
  ring

/-- At s = n + 1/2, the harmonic fourth moment 3s²/2 + 3/8 from the moment route equals the ladder-operator expression (3/4)(2n² + 2n + 1) for ⟨n|q⁴|n⟩. -/
theorem quartic_moment_eq_ladder_element (n : ℝ) (hn : 0 < n) :
    3 / 2 * (n + 1 / 2) ^ 2 + 3 / 8 = 3 / 4 * (2 * n ^ 2 + 2 * n + 1) := by
  ring

/-- At s = n + 1/2, the coefficient 15s²/4 + 7/16 of −γ² in the shift from the moment route equals the ladder-operator coefficient (30n² + 30n + 11)/8. -/
theorem cubic_shift_coefficients_agree (n : ℝ) (hn : 0 < n) :
    15 / 4 * (n + 1 / 2) ^ 2 + 7 / 16 = (30 * n ^ 2 + 30 * n + 11) / 8 := by
  ring

/-- With the Morse values κ = 7b²/24 and γ² = b²/4, the leading shift κ(3s²/2 + 3/8) − γ²(15s²/4 + 7/16), in units of ħω, equals −b²s²/2, with no constant offset. -/
theorem morse_leading_shift_eq_neg_half_b_sq_s_sq (s b : ℝ) (hs : 0 < s) (hb : 0 < b) :
    7 * b ^ 2 / 24 * (3 / 2 * s ^ 2 + 3 / 8) - b ^ 2 / 4 * (15 / 4 * s ^ 2 + 7 / 16) = (-b ^ 2) * s ^ 2 / 2 := by
  ring

end LeadingAnharmonicShiftOfTheVibrational
